import Mathlib

/-!
# Pressure decay of an isolated gas line through a capillary leak

An ideal, isothermal gas in a fixed volume V leaks through one capillary of radius r and length L in steady, laminar, no-slip flow with constant viscosity η. Inertia, end losses and gas stored in the capillary are neglected. Poiseuille's law then gives dp/dt = −k(p² − pₐ²), with k = πr⁴/(16ηLV), where p is the absolute pressure inside and pₐ the ambient pressure. The variable u = (p − pₐ)/(p + pₐ) gives p = pₐ(1 + u)/(1 − u). For small u, the excess pressure p − pₐ is approximated by the late-time law 2pₐu.

In the theorems, x is the pressure p, a is the ambient pressure pₐ, q is the leak coefficient k, and w is the variable u. The derivative is taken with respect to the pressure x.
-/

open Real

namespace PressureDecayOfAnIsolatedGas

/-- For positive p, pₐ and k, the derivative of u = (p − pₐ)/(p + pₐ) with respect to p, multiplied by the leak law's rate of pressure change −k(p² − pₐ²), equals −2kpₐu. -/
theorem pressure_mode_rate_proportional_to_mode (x a q : ℝ) (hx : 0 < x) (ha : 0 < a) (hq : 0 < q) :
    deriv (fun x ↦ (x - a) / (x + a)) x * ((-q) * (x ^ 2 - a ^ 2)) = (-2) * q * a * (x - a) / (x + a) := by
  have hder : HasDerivAt (fun x ↦ (x - a) / (x + a)) _ x :=
    ((hasDerivAt_id' _).sub_const a).fun_div ((hasDerivAt_id' _).add_const a) (by positivity)
  rw [hder.deriv]
  field_simp
  ring

/-- For pₐ > 0, u > 0 and u ≠ 1, with p = pₐ(1 + u)/(1 − u) and nonzero excess pressure p − pₐ, the relative shortfall of the late-time law, 1 − 2pₐu/(p − pₐ), equals u. -/
theorem late_law_relative_shortfall_equals_mode (a w : ℝ) (ha : 0 < a) (hw : 0 < w) (hne : a * (1 + w) / (1 - w) - a ≠ 0)
    (hne1 : 1 - w ≠ 0) :
    1 - 2 * a * w / (a * (1 + w) / (1 - w) - a) = w := by
  grind

end PressureDecayOfAnIsolatedGas
